import Mathlib

/-!
# Level crossings of a fine-structure doublet in a magnetic field

One electron with orbital angular momentum l ≥ 1 and spin 1/2 in a uniform field B has H = z L·S + b(L₃+gS₃), with axis 3 along the field and angular momenta in units of ħ. Here z > 0 is the spin–orbit constant, b = μB·B, and g is the spin g factor, taken as 2 in theorems without g. With K = l+1/2, the zero-field splitting is Δ = zK, and the reduced field is x = b/Δ.

For total magnetic quantum number m with |m| < K, put u = m/K. The two levels are −z/4 + bm ± ΔR/2, where R² = 1+2u(g−1)x+(g−1)²x². The stretched level m = −K has energy zl/2−b(l+g/2). It crosses the lower level with m = −K+k, where k = 1, …, 2l, when R = (2k+g−1)x−1. The theorems check algebraic steps based on these formulas.
-/

open Real

namespace LevelCrossingsOfAFineStructure

/-- For g = 2, the squared gap Δ²(1 + 2ux + x²) between the two levels of equal m equals z²K² + 2zmb + b², where Δ = zK, u = m/K and x = b/(zK). -/
theorem squared_gap_in_terms_of_energies (z b K m : ℝ) (hz : 0 < z) (hb : 0 < b) (hK : 0 < K) :
    (z * K) ^ 2 * (1 + 2 * (m / K) * (b / (z * K)) + (b / (z * K)) ^ 2) = z ^ 2 * K ^ 2 + 2 * z * m * b + b ^ 2 := by
  field_simp

/-- For g = 2 and u = k/(l + 1/2) − 1, the reduced field xₖ = [1 + 1/(2l + 1)]/(k + 1) satisfies the squared crossing condition 1 + 2uxₖ + xₖ² = [(2k + 1)xₖ − 1]². -/
theorem crossing_field_solves_squared_condition (l k : ℝ) (hl : 0 < l) (hk : 0 < k) :
    1 + 2 * (k / (l + 1 / 2) - 1) * ((1 + 1 / (2 * l + 1)) / (k + 1)) + ((1 + 1 / (2 * l + 1)) / (k + 1)) ^ 2 = ((2 * k + 1) * (1 + 1 / (2 * l + 1)) / (k + 1) - 1) ^ 2 := by
  field_simp
  ring

/-- The reduced crossing field xₖ, multiplied by the splitting Δ = z(l + 1/2), gives the Zeeman energy bₖ = z(l + 1)/(k + 1). -/
theorem zeeman_energy_at_crossing_field (z l k : ℝ) (hz : 0 < z) (hl : 0 < l) (hk : 0 < k) :
    z * (l + 1 / 2) * (1 + 1 / (2 * l + 1)) / (k + 1) = z * (l + 1) / (k + 1) := by
  field_simp
  ring

/-- For k = 2l, the reduced crossing field xₖ equals 1/(2l + 1) + 1/(2l + 1)². -/
theorem crossing_field_at_k_eq_two_l (l : ℝ) (hl : 0 < l) :
    (1 + 1 / (2 * l + 1)) / (2 * l + 1) = 1 / (2 * l + 1) + 1 / (2 * l + 1) ^ 2 := by
  field_simp

/-- For k = 1, the reduced crossing field xₖ equals 1/2 + 1/(4l + 2). -/
theorem crossing_field_at_k_eq_one (l : ℝ) (hl : 0 < l) :
    (1 + 1 / (2 * l + 1)) / (1 + 1) = 1 / 2 + 1 / (4 * l + 2) := by
  field_simp
  ring

/-- For a spin g factor g > 0 and u = k/(l + 1/2) − 1, the reduced field x = (l + g/2)/[(k + g − 1)(l + 1/2)], with nonzero denominator, satisfies the squared crossing condition 1 + 2u(g − 1)x + (g − 1)²x² = [(2k + g − 1)x − 1]². -/
theorem crossing_field_solves_squared_condition_general_g (l k g : ℝ) (hl : 0 < l) (hk : 0 < k) (hg : 0 < g) (hne : (k + g - 1) * (l + 1 / 2) ≠ 0) :
    1 + 2 * (k / (l + 1 / 2) - 1) * (g - 1) * ((l + g / 2) / ((k + g - 1) * (l + 1 / 2))) + (g - 1) ^ 2 * ((l + g / 2) / ((k + g - 1) * (l + 1 / 2))) ^ 2 = ((2 * k + g - 1) * (l + g / 2) / ((k + g - 1) * (l + 1 / 2)) - 1) ^ 2 := by
  grind

/-- For a ²P doublet (l = 1) and k = 2, the reduced crossing field (2/3)(1 + g/2)/(2 + g − 1) simplifies to (2 + g)/[3(1 + g)]. -/
theorem doublet_p_crossing_field_at_k_eq_two_general_g (g : ℝ) (hg : 0 < g) (hne : 2 + g - 1 ≠ 0) :
    2 / 3 * (1 + g / 2) / (2 + g - 1) = (2 + g) / (3 * (1 + g)) := by
  field_simp
  ring

end LevelCrossingsOfAFineStructure
